import Mathlib

/-!
# Elastic stress and metal deposition at a wavy electrolyte interface

Metal grows unevenly at a slightly wavy interface with an electrolyte. Both are bonded, isotropic, linearly elastic half-spaces in plane strain.

For one half-space z > 0 with shear modulus G and Poisson ratio nu, the surface displacements are u_z = a cos kx and u_x = b sin kx, and the surface stresses are σ_zz = −Nh cos kx and σ_xz = Th sin kx. Here nn = 2(1 − nu) and mm = 1 − 2nu.

For the joined bodies, yE and yM are the Poisson ratios of electrolyte and metal, gM is the metal's shear modulus, and r is the electrolyte's shear modulus divided by gM. The critical volume ratio vcr is the value of V₊/V_M at which, without interfacial tension, stress neither slows nor hastens deposition on peaks. V_M is the metal's molar volume, V₊ the pressure derivative of the cation's electrochemical potential.
-/

open Real

namespace ElasticStressAndMetalDepositionAt

/-- The amplitude a of the normal surface displacement, multiplied by 2Gk, is the combination nn·Nh + mm·Th of the normal and shear traction amplitudes. -/
theorem normal_displacement_from_surface_tractions (k a b G nu mm nn Nh Th : ℝ) (hk : 0 < k) (ha : 0 < a) (hb : 0 < b) (hG : 0 < G)
    (hnu : 0 < nu) (hne : nn + mm ≠ 0) (emm : mm = 1 - 2 * nu) (enn : nn = 2 * (1 - nu))
    (eNh : Nh = 2 * G * k * (nn * a + mm * b) / (nn + mm))
    (eTh : Th = (-2) * G * k * (mm * a + nn * b) / (nn + mm)) :
    nn * Nh + mm * Th = 2 * G * k * a := by
  subst eTh eNh enn emm
  field_simp
  ring

/-- The amplitude b of the tangential surface displacement, multiplied by 2Gk, is the combination −mm·Nh − nn·Th of the normal and shear traction amplitudes. -/
theorem tangential_displacement_from_surface_tractions (k a b G nu mm nn Nh Th : ℝ) (hk : 0 < k) (ha : 0 < a) (hb : 0 < b) (hG : 0 < G)
    (hnu : 0 < nu) (hne : nn + mm ≠ 0) (emm : mm = 1 - 2 * nu) (enn : nn = 2 * (1 - nu))
    (eNh : Nh = 2 * G * k * (nn * a + mm * b) / (nn + mm))
    (eTh : Th = (-2) * G * k * (mm * a + nn * b) / (nn + mm)) :
    (-mm) * Nh - nn * Th = 2 * G * k * b := by
  subst eTh eNh enn emm
  field_simp
  ring

/-- The critical volume ratio, first written with the shear moduli of both bodies, equals a formula that contains only their ratio r and the two Poisson ratios. -/
theorem critical_volume_ratio_in_terms_of_modulus_ratio (yE yM gM r vcr : ℝ) (hyE : 0 < yE) (hyM : 0 < yM) (hgM : 0 < gM) (hr : 0 < r)
    (hne : (3 - 4 * yM) * r + 1 ≠ 0)
    (hne1 : 2 * (1 + yE) / 3 * (1 + ((1 - 2 * yM) * (r * gM) - (1 - 2 * yE) * gM) / (2 * (1 - yM) * (r * gM) + 2 * (1 - yE) * gM)) ≠ 0)
    (hne2 : 2 * (1 - yM) * (r * gM) + 2 * (1 - yE) * gM ≠ 0)
    (evcr : vcr = 3 / (1 + yE) * ((1 - yM) * r + 1 - yE) / ((3 - 4 * yM) * r + 1)) :
    1 / (2 * (1 + yE) / 3 * (1 + ((1 - 2 * yM) * (r * gM) - (1 - 2 * yE) * gM) / (2 * (1 - yM) * (r * gM) + 2 * (1 - yE) * gM))) = vcr := by
  subst evcr
  grind

/-- This is the derivative of the critical volume ratio with respect to the shear modulus ratio r, at fixed Poisson ratios. -/
theorem deriv_critical_volume_ratio_wrt_modulus_ratio (yE yM r : ℝ) (hyE : 0 < yE) (hyM : 0 < yM) (hr : 0 < r) (hne : (3 - 4 * yM) * r + 1 ≠ 0)
    (hne1 : (1 + yE) * ((3 - 4 * yM) * r + 1) ^ 2 ≠ 0) :
    deriv (fun r ↦ 3 / (1 + yE) * ((1 - yM) * r + 1 - yE) / ((3 - 4 * yM) * r + 1)) r = (-3) / 2 * ((1 - 2 * yE) * (3 - 4 * yM) + 1 - 2 * yM) / ((1 + yE) * ((3 - 4 * yM) * r + 1) ^ 2) := by
  have hder : HasDerivAt (fun r ↦ 3 / (1 + yE) * ((1 - yM) * r + 1 - yE) / ((3 - 4 * yM) * r + 1)) _ r :=
    (((((hasDerivAt_id' _).const_mul (1 - yM)).add_const 1).sub_const yE).const_mul (3 / (1 + yE))).fun_div (((hasDerivAt_id' _).const_mul (3 - 4 * yM)).add_const 1) hne
  rw [hder.deriv]
  field_simp
  ring

end ElasticStressAndMetalDepositionAt
